import Mathlib

/-!
# Exit ages and washout of slurry between a stationary wafer and a moving pad

Slurry is dragged through the uniform gap between a stationary wafer and a parallel pad moving at constant speed. The velocity rises linearly from zero at the wafer to the pad speed at the pad, and nothing mixes or diffuses. The exit age of a fluid element is the time it takes from the leading to the trailing edge of the wafer.

t0 is the shortest exit age, the path length under the wafer divided by the pad speed. In the first theorem t is an exit age. In the second, t is the time since the slurry entering at the leading edge was changed from an old to a new one. The expressions describe the flow for t > t0. The film volume divided by the volume flow is 2·t0.
-/

open Real

namespace ExitAgesAndWashoutOfSlurry

/-- The derivative with respect to t of 1 − (t0/t)², the fraction of the outflow volume with exit age below t, is the exit-age density 2·t0²/t³. -/
theorem deriv_exit_age_fraction_eq_density (t t0 : ℝ) (ht : 0 < t) (ht0 : 0 < t0) :
    deriv (fun t ↦ 1 - (t0 / t) ^ 2) t = 2 * t0 ^ 2 / t ^ 3 := by
  have hder : HasDerivAt (fun t ↦ 1 - (t0 / t) ^ 2) _ t :=
    (((hasDerivAt_const _ t0).fun_div (hasDerivAt_id' _) (by positivity)).fun_pow 2).const_sub 1
  rw [hder.deriv]
  ring

/-- The time derivative of t0/(2·t), the fraction of the film volume that is still old slurry, equals minus the old-slurry fraction in the outflow, (t0/t)², divided by 2·t0. -/
theorem deriv_old_slurry_in_film_eq_neg_outflow_rate (t t0 : ℝ) (ht : 0 < t) (ht0 : 0 < t0) :
    deriv (fun t ↦ t0 / (2 * t)) t = (-(t0 / t) ^ 2) / (2 * t0) := by
  have hder : HasDerivAt (fun t ↦ t0 / (2 * t)) _ t :=
    (hasDerivAt_const _ t0).fun_div ((hasDerivAt_id' _).const_mul 2) (by positivity)
  rw [hder.deriv]
  field_simp
  ring

end ExitAgesAndWashoutOfSlurry
